import Mathlib

/-!
# Steady precursor coverage and saturating growth rate of a photodeposit

Ultraviolet light leaving a fused-silica window fixes adsorbed precursor molecules into a deposit. The molecules stick at a constant flux JJ, desorb with residence time tD, and are fixed with cross-section sg by photons of energy EE. The intensity at the growing surface is Ii, and each fixed molecule adds a volume vv. All these quantities are positive. The adsorbed layer is taken as transparent and dilute. For a coverage n (molecules per unit area) and a deposit thickness h, the model's rate equations are

dn/dt = JJ − n/tD − sg·Ii·n/EE,
dh/dt = vv·sg·Ii·n/EE.

The saturation intensity is Iss = EE/(sg·tD), and nss = JJ·tD/(1 + Ii/Iss) is the steady coverage at intensity Ii. The theorems are algebraic identities for the right-hand sides of these equations at n = nss.
-/

open Real

namespace SteadyPrecursorCoverageAndSaturatingGrowth

/-- At the coverage nss, the sticking flux minus the desorption rate equals the rate at which light fixes molecules, all per unit area. -/
theorem steady_coverage_balances_sticking_desorption_and_fixing (Ii JJ tD sg EE Iss nss : ℝ) (hIi : 0 < Ii) (hJJ : 0 < JJ) (htD : 0 < tD) (hsg : 0 < sg)
    (hEE : 0 < EE) (eIss : Iss = EE / (sg * tD)) (enss : nss = JJ * tD / (1 + Ii / Iss)) :
    JJ - nss / tD = sg * Ii * nss / EE := by
  subst enss eIss
  field_simp
  ring

/-- At the coverage nss, the growth rate vv·sg·Ii·nss/EE of the deposit thickness equals g·Ii/(1 + Ii/Iss), with g = vv·JJ/Iss. -/
theorem growth_rate_at_steady_coverage_has_saturating_form (Ii JJ tD sg EE vv Iss nss : ℝ) (hIi : 0 < Ii) (hJJ : 0 < JJ) (htD : 0 < tD)
    (hsg : 0 < sg) (hEE : 0 < EE) (hvv : 0 < vv) (eIss : Iss = EE / (sg * tD))
    (enss : nss = JJ * tD / (1 + Ii / Iss)) :
    vv * sg * Ii * nss / EE = vv * JJ / Iss * Ii / (1 + Ii / Iss) := by
  subst enss eIss
  field_simp

end SteadyPrecursorCoverageAndSaturatingGrowth
